import Mathlib

/-!
# Wave amplitudes and chain parameters of a lossless reciprocal two-port

A linear two-port without internal sources is lossless and reciprocal, at one frequency. At one port, wa and wb are the incident and outgoing wave amplitudes of a first excitation, wc and wd those of a second, all taken as real. The voltage is √Z·(incident + outgoing) and the current into the port (incident − outgoing)/√Z, with Z the port's reference impedance.

The chain matrix takes voltage and outward current at port 2 to voltage and inward current at port 1. Its rows are (ta, j·tb) and (j·tc, td), with real ta, tb, tc, td and determinant 1. The real, positive reference impedances of ports 1 and 2 are r1 and r2. The input reflection coefficient S₁₁ is (dm + j·dr)/(dp + j·ds).
-/

open Real

namespace WaveAmplitudesAndChainParametersOf

/-- For two excitations with real wave amplitudes, the voltage of the first times the current of the second, minus the voltage of the second times the current of the first, equals 2(wb·wc − wa·wd) at the port. -/
theorem reciprocity_term_in_wave_amplitudes (wa wb wc wd : ℝ) :
    (wa + wb) * (wc - wd) - (wc + wd) * (wa - wb) = 2 * (wb * wc - wa * wd) := by
  ring

/-- For positive ta and tc, the squared modulus of the denominator of S₁₁ minus that of its numerator equals four times the product of the two reference impedances. -/
theorem denominator_sq_sub_reflection_numerator_sq (ta tc r1 r2 tb td dm dp dr ds : ℝ) (hta : 0 < ta) (htc : 0 < tc) (hr1 : 0 < r1)
    (hr2 : 0 < r2) (etd : td = (1 - tb * tc) / ta) (edm : dm = ta * r2 - td * r1)
    (edp : dp = ta * r2 + td * r1) (edr : dr = tb - tc * r1 * r2)
    (eds : ds = tb + tc * r1 * r2) :
    dp ^ 2 + ds ^ 2 - dm ^ 2 - dr ^ 2 = 4 * r1 * r2 := by
  subst eds edr edp edm etd
  field_simp
  ring

end WaveAmplitudesAndChainParametersOf
